import Mathlib

/-!
# Spin–orbit lowering of the p³ ⁴S ground level

Three equivalent p electrons outside closed shells, a model of the Bi atom, share one radial function and are subject to Coulomb repulsion and the spin–orbit interaction ζ Σ lᵢ·sᵢ. This interaction lowers the ⁴S ground level by Δ. The secular equation of the J = 3/2 levels, taken as a premise, is

Δ(Δ + 9F₂)(Δ + 15F₂) = (9/4)ζ²(Δ + 4F₂),

where F₂ = F⁽²⁾/25 and F⁽²⁾ is the Slater integral. At weak coupling Δ = Δ₂ + Δ₄ + …, the index giving the power of ζ, with Δ₂ = ζ²/(15F₂).

In the theorems, f is F₂ and z is the one-electron spin–orbit constant ζ. The variable y is the lowering Δ in the second theorem and the dimensionless lowering Δ/F₂ in the third. All three variables are positive.
-/

open Real

namespace SpinOrbitLoweringOfTheP

/-- With Δ₂ = ζ²/(15F₂), the term Δ₄ = (13/12)Δ₂(ζ/(15F₂))² satisfies 135F₂²Δ₄ + 24F₂Δ₂² = (9/4)ζ²Δ₂, the order-ζ⁴ part of the secular equation. -/
theorem fourth_order_lowering_solves_order_four_equation (f z : ℝ) (hf : 0 < f) (hz : 0 < z) :
    135 * f ^ 2 * (z ^ 2 / (15 * f)) * 13 / 12 * (z / (15 * f)) ^ 2 + 24 * f * (z ^ 2 / (15 * f)) ^ 2 = 9 / 4 * z ^ 2 * z ^ 2 / (15 * f) := by
  field_simp
  ring

/-- When ζ² is replaced by (4/9)Δ(Δ + 9F₂)(Δ + 15F₂)/(Δ + 4F₂), its value from the secular equation, the ratio Δ₂/Δ = ζ²/(15F₂Δ) of the second-order to the exact lowering equals 1 + Δ(4Δ − 39F₂)/(135F₂(Δ + 4F₂)). -/
theorem second_order_to_exact_lowering_ratio (f y : ℝ) (hf : 0 < f) (hy : 0 < y) :
    4 / 9 * y * (y + 9 * f) * (y + 15 * f) / (y + 4 * f) / (15 * f * y) = 1 + y * (4 * y - 39 * f) / (135 * f * (y + 4 * f)) := by
  field_simp
  ring

/-- With y = Δ/F₂, the expression 1 + y(4y − 39)/(135(y + 4)) for the ratio Δ₂/Δ equals (4/135)(t + 16 + 55/t), where t = y + 4. -/
theorem lowering_ratio_in_shifted_variable (y : ℝ) (hy : 0 < y) :
    1 + y * (4 * y - 39) / (135 * (y + 4)) = 4 / 135 * (y + 4 + 16 + 55 / (y + 4)) := by
  field_simp
  ring

end SpinOrbitLoweringOfTheP
